import Mathlib

/-!
# The mononuclear wall of metal ion hydrolysis: reading errors, calibration offsets and neglected MOH

A metal ion M and one complex M_p(OH)_q, with formation constant β, are in equilibrium at constant activity coefficients and externally set pH. Here pp is p, qq is q, and log is the natural logarithm.

The mononuclear wall is the total metal concentration C* at which the fraction f bound in the complex is 1/2: log₁₀(C*/2) = −(dc + q·pH)/(p−1), where dc is log₁₀(pβ). To first order, a reading error δf changes the inferred log₁₀β by g(f)·δf/ln(10), where g(f) = 1/f + p/(1−f).

In the calibration theorem, xx is the pH; da and db are common reading offsets in pH and ln(concentration).

If MOH also forms, with constant K, the inferred log₁₀β shifts by −p·log₁₀(1+κz). In that theorem, tt is κ=K/h₀ and xx is z=h₀/[H⁺], with h₀ being [H⁺] at the highest measured pH.
-/

open Real

namespace TheMononuclearWallOfMetalIon

/-- At the bound fraction f = 1/(1+√p), the error factor g(f) = 1/f + p/(1−f) equals (1+√p)². -/
theorem error_factor_at_one_over_one_plus_sqrt_p (pp : ℝ) (hpp : 0 < pp) (hne : 1 - 1 / (1 + √pp) ≠ 0) :
    1 / (1 / (1 + √pp)) + pp / (1 - 1 / (1 + √pp)) = (1 + √pp) ^ 2 := by
  grind

/-- Change dc = log₁₀(pβ) by −q·da − (p−1)·db/ln(10) and evaluate the wall at pH xx + da. The resulting log₁₀(C*/2) equals that of the original wall at pH xx, plus db/ln(10). -/
theorem calibration_displaced_wall_equals_wall_with_shifted_constant (xx da db dc pp qq : ℝ) (hxx : 0 < xx) (hpp : 0 < pp) (hqq : 0 < qq) (hne : pp - 1 ≠ 0)
    (hne1 : log 10 ≠ 0) :
    (-(dc - qq * da - (pp - 1) * db / log 10 + qq * (xx + da))) / (pp - 1) = (-(dc + qq * xx)) / (pp - 1) + db / log 10 := by
  field_simp
  ring

/-- The shift −p·log₁₀(1+κz) that MOH causes in the inferred log₁₀β has derivative −p·z/ln(10) with respect to κ at κ = 0. -/
theorem derivative_of_moh_shift_at_zero_kappa (xx pp : ℝ) (hxx : 0 < xx) (hpp : 0 < pp) (hne : log 10 ≠ 0) :
    deriv (fun tt ↦ (-pp) * log (1 + tt * xx) / log 10) 0 = (-pp) * xx / log 10 := by
  have hder : HasDerivAt (fun tt ↦ (-pp) * log (1 + tt * xx) / log 10) _ 0 :=
    (((((hasDerivAt_id' _).mul_const xx).const_add 1).log (by positivity)).const_mul (-pp)).div_const (log 10)
  rw [hder.deriv]
  ring

end TheMononuclearWallOfMetalIon
